import Mathlib

/-!
# Nucleation and growth in atomic layer deposition: whole cycles against a continuous cycle number

In atomic layer deposition, nucleation attempts fall independently on a uniform plane with mean density J per cycle. Each carries a disc whose radius grows by g per cycle, and attempts on bare area become nuclei. Let n₀ = (3/(πJg²))^(1/3). With a continuous cycle number n, the mean number of discs covering a point is (n/n₀)³. If each whole cycle first places attempts and then enlarges every radius by g, this mean after m cycles is m(m + 1/2)(m + 1)/n₀³. In both cases the bare fraction is exp(−mean), so the mean is called the coverage exponent.

The theorems are algebraic identities comparing these exponents, each multiplied by n₀³. The symbol m is the number of completed cycles, taken in the theorems as any positive real number.
-/

open Real

namespace NucleationAndGrowthInAtomicLayer

/-- The whole-cycle coverage exponent after m cycles minus the continuous one at cycle m, both multiplied by n₀³, equals m(3m + 1)/2. -/
theorem whole_cycle_exponent_minus_continuous_exponent (m : ℝ) (hm : 0 < m) :
    m * (m + 1 / 2) * (m + 1) - m ^ 3 = m * (3 * m + 1) / 2 := by
  ring

/-- The continuous coverage exponent at cycle m + 1 minus the whole-cycle one after m cycles, both multiplied by n₀³, equals (m + 1)(3m + 2)/2. -/
theorem next_cycle_continuous_exponent_minus_whole_cycle_exponent (m : ℝ) (hm : 0 < m) :
    (m + 1) ^ 3 - m * (m + 1 / 2) * (m + 1) = (m + 1) * (3 * m + 2) / 2 := by
  ring

end NucleationAndGrowthInAtomicLayer
